import Mathlib

/-!
# Fine structure in a Coulomb field: Klein–Gordon and Dirac spreads

A particle of mass m is bound to a fixed point nucleus by V = −għc/r, with g = Zα. For spin 0 (Klein–Gordon), the radial function u obeys d²u/dr² + [(E − V)²/(ħc)² − (mc/ħ)² − l(l+1)/r²]u = 0, where E includes the rest energy. Here ee = E/(ħc), kap = √(m²c⁴ − E²)/(ħc) and rho = 2·kap·r; ll is the orbital quantum number l, and nn is the principal quantum number n.

The order-g⁴ fine-structure shift, in units of mc²g⁴, is taken as given: sh = −(n/K − 3/4)/(2n⁴). For spin 0, K = l + 1/2 runs from 1/2 to n − 1/2. For spin 1/2 (Dirac), with total angular momentum j, K = j + 1/2 runs from 1 to n. The Klein–Gordon and Dirac spreads of a shell, spKG and spD, are the shift at the largest K minus that at the smallest.
-/

open Real

namespace FineStructureInACoulombField

/-- For l > 0, the coefficient of u in the Klein–Gordon radial equation, written in terms of rho and divided by 4·kap², equals λ/rho − 1/4 − (ν² − 1/4)/rho², where λ = g·ee/kap and ν² = (l + 1/2)² − g². -/
theorem klein_gordon_radial_coefficient_has_coulomb_form (rho kap ee g ll : ℝ) (hrho : 0 < rho) (hkap : 0 < kap) (hee : 0 < ee) (hg : 0 < g)
    (hll : 0 < ll) :
    ((ee + g / (rho / (2 * kap))) ^ 2 - (ee ^ 2 + kap ^ 2) - ll * (ll + 1) / (rho / (2 * kap)) ^ 2) / (4 * kap ^ 2) = g * ee / kap / rho - 1 / 4 - ((ll + 1 / 2) ^ 2 - g ^ 2 - 1 / 4) / rho ^ 2 := by
  field_simp
  ring

/-- With the values ⟨V²⟩ = m²c⁴g⁴/(n³K) and Bohr energy E₀ = −mc²g²/(2n²) inserted, the relativistic kinetic correction −(⟨V²⟩ − 3E₀²)/(2mc²) equals the fine-structure shift sh, in units of mc²g⁴. -/
theorem kinetic_correction_equals_fine_structure_shift (K nn sh : ℝ) (hK : 0 < K) (hnn : 0 < nn) (esh : sh = (-(nn / K - 3 / 4)) / (2 * nn ^ 4)) :
    (-(1 / (nn ^ 3 * K) - 3 * (1 / (2 * nn ^ 2)) ^ 2)) / 2 = sh := by
  subst esh
  field_simp
  ring

/-- The order-g⁴ Dirac spread of shell n, the shift at K = n minus the shift at K = 1, equals (n − 1)/(2n⁴) in units of mc²g⁴. -/
theorem dirac_spread_closed_form (nn spD : ℝ) (hnn : 0 < nn)
    (espD : spD = (-(nn / nn - 3 / 4)) / (2 * nn ^ 4) - (-(nn / 1 - 3 / 4)) / (2 * nn ^ 4)) :
    spD = (nn - 1) / (2 * nn ^ 4) := by
  subst espD
  field_simp
  ring

/-- For a shell n with nonzero Dirac spread, and at equal m and g, the ratio of the order-g⁴ Klein–Gordon spread to the Dirac spread is 4n/(2n − 1). -/
theorem klein_gordon_to_dirac_spread_ratio (nn spD spKG : ℝ) (hnn : 0 < nn) (hne : nn - 1 / 2 ≠ 0) (hne1 : spD ≠ 0)
    (hne2 : 2 * nn - 1 ≠ 0)
    (espD : spD = (-(nn / nn - 3 / 4)) / (2 * nn ^ 4) - (-(nn / 1 - 3 / 4)) / (2 * nn ^ 4))
    (espKG : spKG = (-(nn / (nn - 1 / 2) - 3 / 4)) / (2 * nn ^ 4) - (-(nn / (1 / 2) - 3 / 4)) / (2 * nn ^ 4)) :
    spKG / spD = 4 * nn / (2 * nn - 1) := by
  subst espKG espD
  grind

/-- For a shell n with nonzero Dirac spread, the same ratio of the Klein–Gordon spread to the Dirac spread equals 2 + 2/(2n − 1). -/
theorem spread_ratio_eq_two_plus_remainder (nn spD spKG : ℝ) (hnn : 0 < nn) (hne : nn - 1 / 2 ≠ 0) (hne1 : spD ≠ 0)
    (hne2 : 2 * nn - 1 ≠ 0)
    (espD : spD = (-(nn / nn - 3 / 4)) / (2 * nn ^ 4) - (-(nn / 1 - 3 / 4)) / (2 * nn ^ 4))
    (espKG : spKG = (-(nn / (nn - 1 / 2) - 3 / 4)) / (2 * nn ^ 4) - (-(nn / (1 / 2) - 3 / 4)) / (2 * nn ^ 4)) :
    spKG / spD = 2 + 2 / (2 * nn - 1) := by
  subst espKG espD
  grind

end FineStructureInACoulombField
